import Mathlib

/-!
# Geometry factors of a collinear four-point probe

Four point probes, numbered 1 to 4, stand on a straight line on the flat, insulating surface of a conductor that fills a half-space and has uniform, isotropic resistivity ρ. A steady current I enters at one probe and leaves at another, and the voltage V is measured between the remaining two. A point source of current I gives the potential ρI/(2πr) at distance r, and the potentials of source and sink add. The geometry factor of an arrangement is V divided by ρI/(2π).

The gaps between neighbouring probes are s1, s2 and s3, in order from probe 1 to probe 4; where only s1 appears, all three gaps equal s1. Gs is the geometry factor of the standard arrangement, in which the current enters at probe 1 and leaves at probe 4, and V is the potential at probe 2 minus that at probe 3.
-/

open Real

namespace GeometryFactorsOfACollinearFour

/-- For equal gaps, the geometry factor of the standard arrangement is the reciprocal of the gap. -/
theorem standard_geometry_factor_of_equal_gaps (s1 : ℝ) (hs1 : 0 < s1) :
    1 / s1 + 1 / s1 - 1 / (s1 + s1) - 1 / (s1 + s1) = 1 / s1 := by
  ring

/-- If the current enters at probe 2 and leaves at probe 3, and the voltage is the potential at probe 1 minus that at probe 4, the geometry factor is the same as in the standard arrangement. -/
theorem geometry_factor_unchanged_by_exchanging_pairs (s1 s2 s3 Gs : ℝ) (hs1 : 0 < s1) (hs2 : 0 < s2) (hs3 : 0 < s3)
    (eGs : Gs = 1 / s1 + 1 / s3 - 1 / (s1 + s2) - 1 / (s2 + s3)) :
    1 / s1 - 1 / (s1 + s2) - (1 / (s2 + s3) - 1 / s3) = Gs := by
  subst eGs
  ring

/-- If the current enters at probe 1 and leaves at probe 3, and the voltage is the potential at probe 2 minus that at probe 4, the geometry factor for equal gaps is 2/3 of the reciprocal of the gap. -/
theorem interleaved_geometry_factor_of_equal_gaps (s1 : ℝ) (hs1 : 0 < s1) :
    1 / s1 - 1 / s1 - 1 / (s1 + s1 + s1) + 1 / s1 = 2 / (3 * s1) := by
  ring

end GeometryFactorsOfACollinearFour
